import Mathlib

/-!
# Plasma nitridation of silicon with sputtering: film thickness over time

An Ar/N₂ plasma grows a planar, uniform nitride film on silicon while argon ions sputter it away. Reactive nitrogen enters with constant flux Gs, decays with depth xx over the attenuation length Ls, and binds at the interface. With quasi-static transport, the nitrogen balance for the thickness x at time ts is the rate equation dx/d(ts) = vs·exp(−x/Ls) − ss. Here vs is the nitride formation speed at zero thickness and ss is the constant sputtering speed. Growth from bare silicon requires rs = vs/ss > 1, and the terminal thickness is then Ls·ln(rs).

The quantity exp(x/Ls) is ys = rs − (rs − 1)·exp(−ss·ts/Ls) for a start from bare silicon, and yg = rs + (exp(x0s/Ls) − rs)·exp(−ss·ts/Ls) for a start from thickness x0s. The theorems take Gs, xx, Ls, vs, ss, rs, ts and x0s positive.
-/

open Real

namespace PlasmaNitridationOfSiliconWithSputtering

/-- The derivative of the reactive nitrogen flux Gs·exp(−xx/Ls) with respect to the depth xx equals minus that flux divided by the attenuation length. -/
theorem nitrogen_flux_obeys_attenuation_equation (Ls xx Gs : ℝ) (hLs : 0 < Ls) (hxx : 0 < xx) (hGs : 0 < Gs) :
    deriv (fun xx ↦ Gs * exp ((-xx) / Ls)) xx = (-Gs) * exp ((-xx) / Ls) / Ls := by
  have hder : HasDerivAt (fun xx ↦ Gs * exp ((-xx) / Ls)) _ xx :=
    ((hasDerivAt_id' _).fun_neg.div_const Ls).exp.const_mul Gs
  rw [hder.deriv]
  ring

/-- For a start from bare silicon, the closed form ys satisfies the linear equation d(ys)/d(ts) = (vs − ss·ys)/Ls. -/
theorem exponentiated_thickness_obeys_linear_rate_equation (ts Ls vs ss ys : ℝ) (hts : 0 < ts) (hLs : 0 < Ls) (hvs : 0 < vs) (hss : 0 < ss)
    (eys : ys = vs / ss - (vs / ss - 1) * exp ((-ss) * ts / Ls)) :
    deriv (fun ts ↦ vs / ss - (vs / ss - 1) * exp ((-ss) * ts / Ls)) ts = (vs - ss * ys) / Ls := by
  subst eys
  have hder : HasDerivAt (fun ts ↦ vs / ss - (vs / ss - 1) * exp ((-ss) * ts / Ls)) _ ts :=
    ((((hasDerivAt_id' _).const_mul (-ss)).div_const Ls).exp.const_mul (vs / ss - 1)).const_sub (vs / ss)
  rw [hder.deriv]
  field_simp
  ring

/-- The thickness Ls·ln(ys) for a start from bare silicon is zero at time zero. -/
theorem thickness_is_zero_at_time_zero (Ls vs ss : ℝ) (hLs : 0 < Ls) (hvs : 0 < vs) (hss : 0 < ss) :
    Ls * log (vs / ss - (vs / ss - 1) * exp ((-ss) * 0 / Ls)) = 0 := by
  norm_num

/-- For nonzero ys, the time derivative of the thickness Ls·ln(ys) is (vs − ss)·exp(−ss·ts/Ls)/ys. -/
theorem growth_rate_from_bare_silicon (ts Ls vs ss ys : ℝ) (hts : 0 < ts) (hLs : 0 < Ls) (hvs : 0 < vs) (hss : 0 < ss)
    (hne : ys ≠ 0) (eys : ys = vs / ss - (vs / ss - 1) * exp ((-ss) * ts / Ls)) :
    deriv (fun ts ↦ Ls * log (vs / ss - (vs / ss - 1) * exp ((-ss) * ts / Ls))) ts = (vs - ss) * exp ((-ss) * ts / Ls) / ys := by
  subst eys
  have hder : HasDerivAt (fun ts ↦ Ls * log (vs / ss - (vs / ss - 1) * exp ((-ss) * ts / Ls))) _ ts :=
    ((((((hasDerivAt_id' _).const_mul (-ss)).div_const Ls).exp.const_mul (vs / ss - 1)).const_sub (vs / ss)).log (by positivity)).const_mul Ls
  rw [hder.deriv]
  field_simp

/-- For a start from thickness x0s and nonzero yg, the time derivative of the thickness Ls·ln(yg) equals the formation speed vs/yg minus the sputtering speed ss. -/
theorem thickness_from_initial_film_obeys_rate_equation (ts Ls vs ss x0s yg : ℝ) (hts : 0 < ts) (hLs : 0 < Ls) (hvs : 0 < vs) (hss : 0 < ss)
    (hx0s : 0 < x0s) (hne : yg ≠ 0)
    (eyg : yg = vs / ss + (exp (x0s / Ls) - vs / ss) * exp ((-ss) * ts / Ls)) :
    deriv (fun ts ↦ Ls * log (vs / ss + (exp (x0s / Ls) - vs / ss) * exp ((-ss) * ts / Ls))) ts = vs / yg - ss := by
  subst eyg
  have hder : HasDerivAt (fun ts ↦ Ls * log (vs / ss + (exp (x0s / Ls) - vs / ss) * exp ((-ss) * ts / Ls))) _ ts :=
    ((((((hasDerivAt_id' _).const_mul (-ss)).div_const Ls).exp.const_mul (exp (x0s / Ls) - vs / ss)).const_add (vs / ss)).log (by positivity)).const_mul Ls
  rw [hder.deriv]
  grind

/-- At time zero the closed form yg equals exp(x0s/Ls), its value for a film of thickness x0s. -/
theorem exponentiated_thickness_matches_initial_film (Ls vs ss x0s : ℝ) (hLs : 0 < Ls) (hvs : 0 < vs) (hss : 0 < ss) (hx0s : 0 < x0s) :
    vs / ss + (exp (x0s / Ls) - vs / ss) * exp ((-ss) * 0 / Ls) = exp (x0s / Ls) := by
  norm_num

/-- When rs − √rs is nonzero, the ratio (rs − 1)/(rs − √rs), which is the argument of the logarithm in the time to reach half the terminal thickness, equals 1 + 1/√rs. -/
theorem half_thickness_time_log_argument_simplifies (rs : ℝ) (hrs : 0 < rs) (hne : rs - √rs ≠ 0) :
    (rs - 1) / (rs - √rs) = 1 + 1 / √rs := by
  grind

/-- The closed form ys can be written with the initial net growth rate vs − ss as 1 + (vs − ss)·(1 − exp(−ss·ts/Ls))/ss. -/
theorem exponentiated_thickness_in_terms_of_initial_growth_rate (ts Ls vs ss ys : ℝ) (hts : 0 < ts) (hLs : 0 < Ls) (hvs : 0 < vs) (hss : 0 < ss)
    (eys : ys = vs / ss - (vs / ss - 1) * exp ((-ss) * ts / Ls)) :
    ys = 1 + (vs - ss) * (1 - exp ((-ss) * ts / Ls)) / ss := by
  subst eys
  field_simp
  ring

end PlasmaNitridationOfSiliconWithSputtering
